import Mathlib

/-!
# Extra LaO planes in La-rich nickelate films: composition, height and a miscount

A lanthanum nickelate film has the cation ratio La/Ni = 1 + x, where x > 0 is the excess of La per Ni. All excess La is assumed to sit in complete extra LaO planes, equally spaced. One repeat of the stack then has n NiO₂ planes and n + 1 LaO planes, so n = 1/x.

The length a is the height of one perovskite layer (one LaO plane plus one NiO₂ plane), and b is the height added by one extra LaO plane. Both are taken as independent of n.

A miscount, which relates one extra plane to the n − 1 inner LaO planes of a block, gives n = 1 + 1/x instead. Some theorems follow its consequences. For the flux correction, all arriving La and Ni is assumed to be incorporated, and the Ni flux is kept fixed.
-/

open Real

namespace ExtraLaoPlanesInLaRich

/-- A repeat with the miscounted number n = 1 + 1/x of NiO₂ planes has the cation ratio (n + 1)/n = 1 + x/(1 + x). -/
theorem cation_ratio_from_miscounted_planes (x : ℝ) (hx : 0 < x) :
    (1 + 1 / x + 1) / (1 + 1 / x) = 1 + x / (1 + x) := by
  field_simp
  ring

/-- The mean height per NiO₂ plane calculated with the miscounted n = 1 + 1/x is smaller than a + b·x by b·x²/(1 + x). -/
theorem mean_height_deficit_from_miscount (x a b : ℝ) (hx : 0 < x) (ha : 0 < a) (hb : 0 < b) :
    a + b * x - (a + b / (1 + 1 / x)) = b * x ^ 2 / (1 + x) := by
  field_simp
  ring

/-- Let x/(1 − x) be the La excess inferred from the film height through the miscount, with x < 1. Dividing the La/Ni ratio 1 + x by 1 + x/(1 − x) gives a ratio of 1 − x² for the next film. -/
theorem cation_ratio_after_miscounted_flux_correction (x : ℝ) (hx : 0 < x) (hne : 1 + x / (1 - x) ≠ 0) (hne1 : 1 - x ≠ 0) :
    (1 + x) / (1 + x / (1 - x)) = 1 - x ^ 2 := by
  field_simp
  ring

end ExtraLaoPlanesInLaRich
